import Mathlib

/-!
# Bending moments and slope of a disc in the ring-on-ring test

A disc of radius w and Poisson ratio n rests on a support ring of radius a, pressed with force F by a concentric ring of smaller radius b. Premises are isotropic linear elasticity, thin-plate bending with small slopes, frictionless line loads and a free rim. Here k = F/(2π), r is the distance from the axis, and log is the natural logarithm.

Bending moments are per unit length and positive for lower-face tension; their formulas are taken as given. The radial and hoop moments both equal M0 inside the load ring, Mrm and Mtm respectively between the rings, and Mro and Mto beyond the support. Their sum is S0 inside the load ring and Sa beyond the support. The slope φ, minus the r-derivative of the downward deflection, obeys Dφ = r(hoop moment − n·radial moment)/(1 − n²), with D the bending stiffness.
-/

open Real

namespace BendingMomentsAndSlopeOfA

/-- The hoop moment between the rings has the r-derivative −(k/2)[(1 + n)/r − (1 − n)b²/r³]. -/
theorem hoop_moment_derivative_between_rings (r a b w n k : ℝ) (hr : 0 < r) (ha : 0 < a) (hb : 0 < b) (hw : 0 < w) (hn : 0 < n)
    (hk : 0 < k) :
    deriv (fun r ↦ k * ((1 + n) * log (a / b) + (1 - n) * (a ^ 2 - b ^ 2) / (2 * w ^ 2)) / 2 - k / 2 * ((1 + n) * log (r / b) - (1 - n) * (1 - b ^ 2 / r ^ 2) / 2)) r = (-k) / 2 * ((1 + n) / r - (1 - n) * b ^ 2 / r ^ 3) := by
  have hder : HasDerivAt (fun r ↦ k * ((1 + n) * log (a / b) + (1 - n) * (a ^ 2 - b ^ 2) / (2 * w ^ 2)) / 2 - k / 2 * ((1 + n) * log (r / b) - (1 - n) * (1 - b ^ 2 / r ^ 2) / 2)) _ r :=
    ((((((hasDerivAt_id' _).div_const b).log (by positivity)).const_mul (1 + n)).fun_sub (((((hasDerivAt_const _ (b ^ 2)).fun_div ((hasDerivAt_id' _).fun_pow 2) (by positivity)).const_sub 1).const_mul (1 - n)).div_const 2)).const_mul (k / 2)).const_sub (k * ((1 + n) * log (a / b) + (1 - n) * (a ^ 2 - b ^ 2) / (2 * w ^ 2)) / 2)
  rw [hder.deriv]
  field_simp
  ring

/-- The moment sum S0 inside the load ring, less its drop k(1 + n) log(a/b) between the rings, equals Sa = k(1 − n)(a² − b²)/(2w²). -/
theorem moment_sum_beyond_support (a b w n k S0 Sa : ℝ) (ha : 0 < a) (hb : 0 < b) (hw : 0 < w) (hn : 0 < n) (hk : 0 < k)
    (eS0 : S0 = k * ((1 + n) * log (a / b) + (1 - n) * (a ^ 2 - b ^ 2) / (2 * w ^ 2)))
    (eSa : Sa = k * (1 - n) * (a ^ 2 - b ^ 2) / (2 * w ^ 2)) :
    S0 - k * (1 + n) * log (a / b) = Sa := by
  subst eSa eS0
  ring

/-- The moments beyond the support satisfy the balance of moments without shear force: the r-derivative of r times the radial moment equals the hoop moment. -/
theorem moment_balance_beyond_support (r a b w n k Sa Mto : ℝ) (hr : 0 < r) (ha : 0 < a) (hb : 0 < b) (hw : 0 < w) (hn : 0 < n)
    (hk : 0 < k) (eSa : Sa = k * (1 - n) * (a ^ 2 - b ^ 2) / (2 * w ^ 2))
    (eMto : Mto = Sa / 2 * (1 + w ^ 2 / r ^ 2)) :
    deriv (fun r ↦ r * (k * (1 - n) * (a ^ 2 - b ^ 2) / (2 * w ^ 2) / 2 * (1 - w ^ 2 / r ^ 2))) r - Mto = 0 := by
  subst eMto eSa
  have hder : HasDerivAt (fun r ↦ r * (k * (1 - n) * (a ^ 2 - b ^ 2) / (2 * w ^ 2) / 2 * (1 - w ^ 2 / r ^ 2))) _ r :=
    (hasDerivAt_id' _).fun_mul ((((hasDerivAt_const _ (w ^ 2)).fun_div ((hasDerivAt_id' _).fun_pow 2) (by positivity)).const_sub 1).const_mul (k * (1 - n) * (a ^ 2 - b ^ 2) / (2 * w ^ 2) / 2))
  rw [hder.deriv]
  field_simp
  ring

/-- At the support ring, r = a, the formula for the radial moment between the rings and the one beyond the support give the same value. -/
theorem radial_moments_match_at_support (a b w n k : ℝ) (ha : 0 < a) (hb : 0 < b) (hw : 0 < w) (hn : 0 < n) (hk : 0 < k) :
    k * ((1 + n) * log (a / b) + (1 - n) * (a ^ 2 - b ^ 2) / (2 * w ^ 2)) / 2 - k / 2 * ((1 + n) * log (a / b) + (1 - n) * (1 - b ^ 2 / a ^ 2) / 2) = k * (1 - n) * (a ^ 2 - b ^ 2) / (2 * w ^ 2) / 2 * (1 - w ^ 2 / a ^ 2) := by
  field_simp
  ring

/-- At the support ring, r = a, the formula for the hoop moment between the rings and the one beyond the support give the same value. -/
theorem hoop_moments_match_at_support (a b w n k : ℝ) (ha : 0 < a) (hb : 0 < b) (hw : 0 < w) (hn : 0 < n) (hk : 0 < k) :
    k * ((1 + n) * log (a / b) + (1 - n) * (a ^ 2 - b ^ 2) / (2 * w ^ 2)) / 2 - k / 2 * ((1 + n) * log (a / b) - (1 - n) * (1 - b ^ 2 / a ^ 2) / 2) = k * (1 - n) * (a ^ 2 - b ^ 2) / (2 * w ^ 2) / 2 * (1 + w ^ 2 / a ^ 2) := by
  field_simp
  ring

/-- At the rim, r = w, the hoop moment equals the moment sum Sa. -/
theorem hoop_moment_at_rim_eq_outer_moment_sum (a b w n k Sa : ℝ) (ha : 0 < a) (hb : 0 < b) (hw : 0 < w) (hn : 0 < n) (hk : 0 < k)
    (eSa : Sa = k * (1 - n) * (a ^ 2 - b ^ 2) / (2 * w ^ 2)) :
    k * (1 - n) * (a ^ 2 - b ^ 2) / (2 * w ^ 2) / 2 * (1 + w ^ 2 / w ^ 2) = Sa := by
  subst eSa
  field_simp
  ring

/-- Between the rings, the combination of moments that gives Dφ equals r·M0/(1 + n) − (kr/2)[log(r/b) − (1 − b²/r²)/2]. -/
theorem slope_from_moments_between_rings (r a b w n k S0 M0 Mrm Mtm : ℝ) (hr : 0 < r) (ha : 0 < a) (hb : 0 < b) (hw : 0 < w)
    (hn : 0 < n) (hk : 0 < k) (hne : 1 - n ^ 2 ≠ 0)
    (eS0 : S0 = k * ((1 + n) * log (a / b) + (1 - n) * (a ^ 2 - b ^ 2) / (2 * w ^ 2)))
    (eM0 : M0 = S0 / 2)
    (eMrm : Mrm = M0 - k / 2 * ((1 + n) * log (r / b) + (1 - n) * (1 - b ^ 2 / r ^ 2) / 2))
    (eMtm : Mtm = M0 - k / 2 * ((1 + n) * log (r / b) - (1 - n) * (1 - b ^ 2 / r ^ 2) / 2)) :
    r * (Mtm - n * Mrm) / (1 - n ^ 2) = r * M0 / (1 + n) - k * r / 2 * (log (r / b) - (1 - b ^ 2 / r ^ 2) / 2) := by
  subst eMtm eMrm eM0 eS0
  field_simp
  ring

/-- Beyond the support, the combination of moments that gives Dφ equals Sa[(1 − n)r + (1 + n)w²/r]/[2(1 − n²)]. -/
theorem slope_from_moments_beyond_support (r a b w n k Sa Mro Mto : ℝ) (hr : 0 < r) (ha : 0 < a) (hb : 0 < b) (hw : 0 < w)
    (hn : 0 < n) (hk : 0 < k) (hne : 1 - n ^ 2 ≠ 0) (hne1 : 2 * (1 - n ^ 2) ≠ 0)
    (eSa : Sa = k * (1 - n) * (a ^ 2 - b ^ 2) / (2 * w ^ 2))
    (eMro : Mro = Sa / 2 * (1 - w ^ 2 / r ^ 2)) (eMto : Mto = Sa / 2 * (1 + w ^ 2 / r ^ 2)) :
    r * (Mto - n * Mro) / (1 - n ^ 2) = Sa * ((1 - n) * r + (1 + n) * w ^ 2 / r) / (2 * (1 - n ^ 2)) := by
  subst eMto eMro eSa
  field_simp
  ring

end BendingMomentsAndSlopeOfA
